import Mathlib

/-!
# Semiconductor dots in a gate oxide: field, charging energy and gate voltage

A nanocrystal memory stores electrons in semiconductor dots embedded in oxide between a channel and a gate, both treated as equipotential planes. The materials are linear dielectrics with absolute permittivities eox (oxide) and edt (dot). For the polarisation of a dot, a single dielectric sphere in a uniform applied field is considered.

Every pair of electrons in the same dot is taken to repel with the same energy uc, and n is the number of electrons in the dot.

For the effect of charge on the gate voltage, the stored electrons are smeared into a uniform sheet parallel to the planes. Its charge per area has the magnitude sc, its distance from the channel is zz, and its distance from the gate is tall. The fraction of the gate voltage that reaches the plane of the sheet is zz/(zz + tall).
-/

open Real

namespace SemiconductorDotsInAGateOxide

/-- At the pole of the sphere on the field axis, the applied field plus the sphere's dipole field gives a displacement just outside equal to the displacement inside. Both are written per unit applied field, with the inner field equal to 3·eox/(2·eox + edt). -/
theorem normal_displacement_continuous_at_sphere_pole (eox edt : ℝ) (heox : 0 < eox) (hedt : 0 < edt) :
    eox * (1 + 2 * (edt - eox) / (edt + 2 * eox)) = edt * 3 * eox / (2 * eox + edt) := by
  field_simp
  ring

/-- The second difference of the total repulsion energy uc·n(n − 1)/2, taken over n − 1, n and n + 1 electrons, equals the pair energy uc. -/
theorem second_difference_of_pair_repulsion_energy (uc n : ℝ) (huc : 0 < uc) (hn : 0 < n) :
    uc * (n + 1) * n / 2 - uc * n * (n - 1) + uc * (n - 1) * (n - 2) / 2 = uc := by
  ring

/-- The magnitude of the potential of the charged sheet between grounded planes, divided by the fraction of the gate voltage that reaches the sheet, equals sc·tall/eox. -/
theorem sheet_potential_as_gate_voltage (sc eox zz tall : ℝ) (hsc : 0 < sc) (heox : 0 < eox) (hzz : 0 < zz) (htall : 0 < tall) :
    sc / (eox / zz + eox / tall) / (zz / (zz + tall)) = sc * tall / eox := by
  field_simp
  ring

end SemiconductorDotsInAGateOxide
